import Mathlib

/-!
# Average delay and width ratio of a complementary oxide inverter chain

In a chain of identical inverters, each input is an ideal step and the switched-off transistor carries no current. Delay is the time the output takes from its starting rail to half the supply voltage V. The conducting transistor carries the current (mobility · Cg · width / Lg) · g(u), with u the magnitude of the drain-source voltage and g the same positive function for both types.

Cg is the gate capacitance per area, Lg the channel length, Wn and Wp the n- and p-channel widths, un and up the mobilities, and Jg the integral of 1/g(u) over u from V/2 to V. The load capacitance is kk · Cg · Lg · (Wn + Wp). Further, b = Wp/Wn and r = un/up. An additional width-independent load, where present, is v · kk · Cg · Lg · Wn.
-/

open Real

namespace AverageDelayAndWidthRatioOf

/-- The average of the falling and rising delays equals kk · Lg² · Jg / (2 · un) times (1 + b)(1 + r/b), with b = Wp/Wn and r = un/up. -/
theorem average_delay_eq_width_ratio_form (kk Cg Lg Jg Wn Wp un up : ℝ) (hkk : 0 < kk) (hCg : 0 < Cg) (hLg : 0 < Lg) (hJg : 0 < Jg)
    (hWn : 0 < Wn) (hWp : 0 < Wp) (hun : 0 < un) (hup : 0 < up) :
    (kk * Cg * Lg * (Wn + Wp) * Lg * Jg / (un * Cg * Wn) + kk * Cg * Lg * (Wn + Wp) * Lg * Jg / (up * Cg * Wp)) / 2 = kk * Lg ^ 2 * Jg / (2 * un) * (1 + Wp / Wn) * (1 + un / up / (Wp / Wn)) := by
  field_simp

/-- The derivative of the delay product (1 + b)(1 + r/b) with respect to the width ratio b is zero at b = √r. -/
theorem deriv_delay_product_zero_at_sqrt_mobility_ratio (r : ℝ) (hr : 0 < r) :
    deriv (fun b ↦ (1 + b) * (1 + r / b)) (√r) = 0 := by
  have hder : HasDerivAt (fun b ↦ (1 + b) * (1 + r / b)) _ (√r) :=
    ((hasDerivAt_id' _).const_add 1).fun_mul (((hasDerivAt_const _ r).fun_div (hasDerivAt_id' _) (by positivity)).const_add 1)
  rw [hder.deriv]
  grind

/-- The delay product with the additional load, (1 + v + b)(1 + r/b), equals 1 + v times the product without it, taken at b/(1 + v) and r/(1 + v) in place of b and r. -/
theorem delay_product_with_added_load_eq_rescaled (b r v : ℝ) (hb : 0 < b) (hr : 0 < r) (hv : 0 < v) :
    (1 + v + b) * (1 + r / b) = (1 + v) * (1 + b / (1 + v)) * (1 + r / (1 + v) / (b / (1 + v))) := by
  field_simp

end AverageDelayAndWidthRatioOf
